import Mathlib

/-!
# Fringe identification from two signal periods

A displacement sensor delivers two periodic signals, with the shorter period p and the longer period p + w, so w is the longer period minus the shorter one. Periods are displacements that advance a signal phase by 2π. The beat position is the beat length p(p + w)/w times the phase of the shorter-period signal minus that of the longer-period signal, both in cycles and before any reduction to one beat length.

In `tie_positions_differ_by_longer_period`, x is the position according to the shorter-period signal on the lower of two neighbouring fringes. In `beat_position_minus_shorter_period_reading`, u and v are the readings of the shorter- and longer-period signals, as lengths within one period. In `beat_position_deviation_from_position_errors`, x is the true displacement, and u and v are the position errors of the shorter- and longer-period signals. All variables are positive.
-/

open Real

namespace FringeIdentificationFromTwoSignalPeriods

/-- The position half of w above the upper fringe position x + p and the position half of w below the lower fringe position x are exactly one longer period p + w apart. -/
theorem tie_positions_differ_by_longer_period (x p w : ℝ) (hx : 0 < x) (hp : 0 < p) (hw : 0 < w) :
    x + p + w / 2 - (x - w / 2) = p + w := by
  ring

/-- The beat position minus the shorter-period reading u, divided by the shorter period p, equals the shorter-period reading minus the longer-period reading, u − v, divided by w. -/
theorem beat_position_minus_shorter_period_reading (u v p w : ℝ) (hu : 0 < u) (hv : 0 < v) (hp : 0 < p) (hw : 0 < w) :
    (p * (p + w) / w * (u / p - v / (p + w)) - u) / p = (u - v) / w := by
  field_simp
  ring

/-- The beat position minus the position x + u given by the shorter-period signal equals p/w times the error of the shorter-period signal minus that of the longer-period signal, u − v. -/
theorem beat_position_deviation_from_position_errors (x u v p w : ℝ) (hx : 0 < x) (hu : 0 < u) (hv : 0 < v) (hp : 0 < p) (hw : 0 < w) :
    ((x + u) / p - (x + v) / (p + w)) * p * (p + w) / w - (x + u) = p * (u - v) / w := by
  field_simp
  ring

end FringeIdentificationFromTwoSignalPeriods
